import Mathlib

/-!
# Ring approximation for a classical plasma: derivatives of the excess free energy

A neutral classical plasma of charges zᵢe with densities ρᵢ has temperature T, β = 1/(k_BT), and constant relative permittivity εᵣ. The Coulomb length is ℓ = e²/(4πε₀εᵣk_BT), and the inverse screening length κ obeys κ² = 4πℓ Σρᵢzᵢ². With the Coulomb potential regularised by exp(−αr), summing ring diagrams gives the excess free energy F in volume V:

βF/V = −[(α² + κ²)^(3/2) − α³ − 3ακ²/2]/(12π).

As α → 0 this becomes −κ³/(12π). Both expressions are taken as premises.

In the theorems, s is κ², a is α, v is V, and g is κ²V, which is constant at fixed temperature and particle numbers. For an electron–hole plasma, w is ℓ and q is the density of each carrier species, so κ² = 8πwq. All these variables are positive.
-/

open Real

namespace RingApproximationForAClassicalPlasma

/-- At fixed α, the derivative of the regularised ring free energy density βF/V with respect to κ² is −(√(α² + κ²) − α)/(8π). -/
theorem regularised_ring_free_energy_deriv_kappa_sq (s a : ℝ) (hs : 0 < s) (ha : 0 < a) :
    deriv (fun s ↦ (-((√(a ^ 2 + s)) ^ 3 - a ^ 3 - 3 * a * s / 2)) / (12 * π)) s = (-(√(a ^ 2 + s) - a)) / (8 * π) := by
  have hder : HasDerivAt (fun s ↦ (-((√(a ^ 2 + s)) ^ 3 - a ^ 3 - 3 * a * s / 2)) / (12 * π)) _ s :=
    ((((((hasDerivAt_id' _).const_add (a ^ 2)).sqrt (by positivity)).fun_pow 3).sub_const (a ^ 3)).fun_sub (((hasDerivAt_id' _).const_mul (3 * a)).div_const 2)).fun_neg.div_const (12 * π)
  rw [hder.deriv]
  field_simp
  ring

/-- With κ = √(g/V) and g fixed, the derivative of βF = −Vκ³/(12π) with respect to V is κ³/(24π). This is the amount by which the rings lower β times the pressure. -/
theorem ring_free_energy_deriv_volume (v g : ℝ) (hv : 0 < v) (hg : 0 < g) :
    (-deriv (fun v ↦ (-v) * (√(g / v)) ^ 3 / (12 * π)) v) * (-1) = (√(g / v)) ^ 3 / (24 * π) := by
  have hder : HasDerivAt (fun v ↦ (-v) * (√(g / v)) ^ 3 / (12 * π)) _ v :=
    ((hasDerivAt_id' _).fun_neg.fun_mul ((((hasDerivAt_const _ g).fun_div (hasDerivAt_id' _) (by positivity)).sqrt (by positivity)).fun_pow 3)).div_const (12 * π)
  rw [hder.deriv]
  grind

/-- For an electron–hole plasma with κ = √(8πℓq), the derivative of βF/V = −κ³/(12π) with respect to the pair density q at fixed ℓ is −ℓκ. This is β times the excess chemical potential of a pair in the ring approximation. -/
theorem ring_free_energy_deriv_pair_density (w q : ℝ) (hw : 0 < w) (hq : 0 < q) :
    deriv (fun q ↦ (-(√(8 * π * w * q)) ^ 3) / (12 * π)) q = (-w) * √(8 * π * w * q) := by
  have hder : HasDerivAt (fun q ↦ (-(√(8 * π * w * q)) ^ 3) / (12 * π)) _ q :=
    ((((hasDerivAt_id' _).const_mul (8 * π * w)).sqrt (by positivity)).fun_pow 3).fun_neg.div_const (12 * π)
  rw [hder.deriv]
  field_simp
  ring

end RingApproximationForAClassicalPlasma
